import Mathlib

/-!
# Steady column error after dark-row calibration with a recursive filter

The offset of a readout column is estimated from Rv dark rows per frame and subtracted from the column's image pixels. Each dark reading is the offset plus zero-mean noise of rms value sv, uncorrelated between rows and frames. A linear recursive filter gives the newest row mean the constant weight av (0 < av ≤ 1 in the model) and the previous estimate the weight 1 − av. The error is the estimate minus the offset.

Two frame-to-frame updates are taken as given. For a constant offset, the mean-square error M follows M ↦ (1 − av)²·M + av²·sv²/Rv. For an offset rising by dv per frame, the mean error μ follows μ ↦ (1 − av)·(μ − dv). The variance factor av/(2 − av) is the steady error variance divided by sv²/Rv, the variance of one row mean.
-/

open Real

namespace SteadyColumnErrorAfterDarkRow

/-- One minus the square of the previous estimate's weight 1 − av equals av·(2 − av). -/
theorem one_sub_retained_weight_sq (av : ℝ) (hav : 0 < av) :
    1 - (1 - av) ^ 2 = av * (2 - av) := by
  ring

/-- The mean-square error sv²·av/(Rv·(2 − av)) is unchanged by one update: multiplying it by (1 − av)² and adding the new frame's noise contribution av²·sv²/Rv gives the same value. -/
theorem steady_mean_square_error_is_fixed_point (av sv Rv : ℝ) (hav : 0 < av) (hsv : 0 < sv) (hRv : 0 < Rv) (hne : Rv * (2 - av) ≠ 0) :
    (1 - av) ^ 2 * sv ^ 2 * av / (Rv * (2 - av)) + av ^ 2 * sv ^ 2 / Rv = sv ^ 2 * av / (Rv * (2 - av)) := by
  grind

/-- For an offset rising by dv per frame, the mean error μ = −(1 − av)·dv/av is unchanged by the update μ ↦ (1 − av)·(μ − dv). -/
theorem drift_lag_is_fixed_point_of_mean_error (av dv : ℝ) (hav : 0 < av) (hdv : 0 < dv) :
    (1 - av) * ((-(1 - av)) * dv / av - dv) = (-(1 - av)) * dv / av := by
  field_simp
  ring

/-- For positive av ≠ 2, the derivative of the variance factor av/(2 − av) with respect to the filter weight av is 2/(2 − av)². -/
theorem deriv_variance_factor_wrt_weight (av : ℝ) (hav : 0 < av) (hne : 2 - av ≠ 0) (hne1 : (2 - av) ^ 2 ≠ 0) :
    deriv (fun av ↦ av / (2 - av)) av = 2 / (2 - av) ^ 2 := by
  have hder : HasDerivAt (fun av ↦ av / (2 - av)) _ av :=
    (hasDerivAt_id' _).fun_div ((hasDerivAt_id' _).const_sub 2) hne
  rw [hder.deriv]
  ring

end SteadyColumnErrorAfterDarkRow
